import Mathlib

/-!
# Polarisation energy of dipolar molecules and its sensitivities

Equivalent molecules at fixed positions and orientations, without thermal motion, carry point dipoles of size ms along their axes. The other molecules produce the axial field Gs·ms, where Gs is a geometric factor. The response is linear, with polarisability As (SI), and Ms is the isolated molecule's dipole. All four are positive. Repulsion and dispersion are omitted.

The energy per molecule, U, is the pair energy −Gs·ms²/2 plus the polarisation energy (ms − Ms)²/(2·As), the work of enlarging the dipole. With x = As·Gs, the self-consistent dipole is μ = Ms/(1 − x). At ms = μ the field is F = Gs·μ, the energy is U = −Gs·Ms²/(2(1 − x)), and the induced fraction 1 − Ms/ms equals x. Stability requires x < 1; theorems involving μ assume only x ≠ 1. The sensitivity of f to y is (y/f)·∂f/∂y.
-/

open Real

namespace PolarisationEnergyOfDipolarMoleculesAnd

/-- At ms = μ, the polarisation energy and the pair binding Gs·ms²/2 have equal derivatives with respect to the dipole ms, so their difference U is stationary. -/
theorem energy_stationary_at_self_consistent_dipole (As Gs Ms : ℝ) (hAs : 0 < As) (hGs : 0 < Gs) (hMs : 0 < Ms) (hne : 1 - As * Gs ≠ 0) :
    deriv (fun ms ↦ (ms - Ms) ^ 2 / (2 * As)) (Ms / (1 - As * Gs)) = deriv (fun ms ↦ Gs * ms ^ 2 / 2) (Ms / (1 - As * Gs)) := by
  have hder1 : HasDerivAt (fun ms ↦ (ms - Ms) ^ 2 / (2 * As)) _ (Ms / (1 - As * Gs)) :=
    (((hasDerivAt_id' _).sub_const Ms).fun_pow 2).div_const (2 * As)
  have hder2 : HasDerivAt (fun ms ↦ Gs * ms ^ 2 / 2) _ (Ms / (1 - As * Gs)) :=
    (((hasDerivAt_id' _).fun_pow 2).const_mul Gs).div_const 2
  rw [hder1.deriv, hder2.deriv]
  field_simp
  ring

/-- At the self-consistent dipole, the polarisation energy equals As·F²/2. -/
theorem polarisation_energy_eq_half_polarisability_mul_field_sq (As Gs Ms : ℝ) (hAs : 0 < As) (hGs : 0 < Gs) (hMs : 0 < Ms) (hne : 1 - As * Gs ≠ 0) :
    (Ms / (1 - As * Gs) - Ms) ^ 2 / (2 * As) = As * (Gs * Ms / (1 - As * Gs)) ^ 2 / 2 := by
  field_simp
  ring

/-- At the self-consistent dipole, the polarisation energy divided by the pair binding Gs·μ²/2 equals x = As·Gs. -/
theorem polarisation_energy_fraction_of_pair_binding (As Gs Ms : ℝ) (hAs : 0 < As) (hGs : 0 < Gs) (hMs : 0 < Ms)
    (hne : Gs * (Ms / (1 - As * Gs)) ^ 2 / 2 ≠ 0) (hne1 : 1 - As * Gs ≠ 0) :
    (Ms / (1 - As * Gs) - Ms) ^ 2 / (2 * As) / (Gs * (Ms / (1 - As * Gs)) ^ 2 / 2) = As * Gs := by
  field_simp
  ring

/-- At the self-consistent dipole, the pair energy and the polarisation energy add up to −Gs·Ms·μ/2. -/
theorem total_energy_at_self_consistent_dipole (As Gs Ms : ℝ) (hAs : 0 < As) (hGs : 0 < Gs) (hMs : 0 < Ms) (hne : 1 - As * Gs ≠ 0) :
    (-Gs) * (Ms / (1 - As * Gs)) ^ 2 / 2 + (Ms / (1 - As * Gs) - Ms) ^ 2 / (2 * As) = (-Gs) * Ms * (Ms / (1 - As * Gs)) / 2 := by
  grind

/-- At fixed Ms and As, the sensitivity of the polarisation energy to the dipole ms is 2 divided by the induced fraction 1 − Ms/ms, taken to be nonzero. -/
theorem polarisation_energy_sensitivity_to_dipole (As Ms ms : ℝ) (hAs : 0 < As) (hMs : 0 < Ms) (hms : 0 < ms)
    (hne : (ms - Ms) ^ 2 / (2 * As) ≠ 0) (hne1 : 1 - Ms / ms ≠ 0) :
    ms * deriv (fun ms ↦ (ms - Ms) ^ 2 / (2 * As)) ms / ((ms - Ms) ^ 2 / (2 * As)) = 2 / (1 - Ms / ms) := by
  have hder : HasDerivAt (fun ms ↦ (ms - Ms) ^ 2 / (2 * As)) _ ms :=
    (((hasDerivAt_id' _).sub_const Ms).fun_pow 2).div_const (2 * As)
  rw [hder.deriv]
  grind

/-- With the dipoles ms and Ms fixed and unequal, the sensitivity of the polarisation energy to the polarisability is −1. -/
theorem polarisation_energy_sensitivity_to_polarisability_at_fixed_dipoles (As Ms ms : ℝ) (hAs : 0 < As) (hMs : 0 < Ms) (hms : 0 < ms)
    (hne : (ms - Ms) ^ 2 / (2 * As) ≠ 0) :
    As * deriv (fun As ↦ (ms - Ms) ^ 2 / (2 * As)) As / ((ms - Ms) ^ 2 / (2 * As)) = -1 := by
  have hder : HasDerivAt (fun As ↦ (ms - Ms) ^ 2 / (2 * As)) _ As :=
    (hasDerivAt_const _ ((ms - Ms) ^ 2)).fun_div ((hasDerivAt_id' _).const_mul 2) (by positivity)
  rw [hder.deriv]
  grind

/-- At fixed Gs and Ms, the sensitivity of the self-consistent dipole μ to the polarisability is x/(1 − x). -/
theorem dipole_sensitivity_to_polarisability_at_fixed_geometry (As Gs Ms : ℝ) (hAs : 0 < As) (hGs : 0 < Gs) (hMs : 0 < Ms)
    (hne : Ms / (1 - As * Gs) ≠ 0) (hne1 : 1 - As * Gs ≠ 0) :
    As * deriv (fun As ↦ Ms / (1 - As * Gs)) As / (Ms / (1 - As * Gs)) = As * Gs / (1 - As * Gs) := by
  have hder : HasDerivAt (fun As ↦ Ms / (1 - As * Gs)) _ As :=
    (hasDerivAt_const _ Ms).fun_div (((hasDerivAt_id' _).mul_const Gs).const_sub 1) hne1
  rw [hder.deriv]
  field_simp
  ring

/-- At fixed Gs and Ms, the derivative of the self-consistent energy U with respect to the polarisability is −(μ − Ms)²/(2·As²), which is minus the polarisation energy divided by As. -/
theorem total_energy_derivative_in_polarisability (As Gs Ms : ℝ) (hAs : 0 < As) (hGs : 0 < Gs) (hMs : 0 < Ms) (hne : 2 * (1 - As * Gs) ≠ 0)
    (hne1 : 1 - As * Gs ≠ 0) :
    deriv (fun As ↦ (-Gs) * Ms ^ 2 / (2 * (1 - As * Gs))) As = (-(Ms / (1 - As * Gs) - Ms) ^ 2) / (2 * As ^ 2) := by
  have hder : HasDerivAt (fun As ↦ (-Gs) * Ms ^ 2 / (2 * (1 - As * Gs))) _ As :=
    (hasDerivAt_const _ ((-Gs) * Ms ^ 2)).fun_div ((((hasDerivAt_id' _).mul_const Gs).const_sub 1).const_mul 2) hne
  rw [hder.deriv]
  field_simp
  ring

/-- At fixed ms and As, the sensitivity of the polarisation energy to the isolated molecule's dipole Ms is −2(1 − r)/r, where r = 1 − Ms/ms is the induced fraction, taken to be nonzero. -/
theorem polarisation_energy_sensitivity_to_isolated_dipole_at_fixed_dipole (As Ms ms : ℝ) (hAs : 0 < As) (hMs : 0 < Ms) (hms : 0 < ms)
    (hne : (ms - Ms) ^ 2 / (2 * As) ≠ 0) (hne1 : 1 - Ms / ms ≠ 0) :
    Ms * deriv (fun Ms ↦ (ms - Ms) ^ 2 / (2 * As)) Ms / ((ms - Ms) ^ 2 / (2 * As)) = (-2) * (1 - (1 - Ms / ms)) / (1 - Ms / ms) := by
  have hder : HasDerivAt (fun Ms ↦ (ms - Ms) ^ 2 / (2 * As)) _ Ms :=
    (((hasDerivAt_id' _).const_sub ms).fun_pow 2).div_const (2 * As)
  rw [hder.deriv]
  grind

/-- At fixed Gs and As, with the dipole kept self-consistent, the sensitivity of the polarisation energy to the isolated molecule's dipole Ms is 2. -/
theorem polarisation_energy_sensitivity_to_isolated_dipole_at_fixed_geometry (As Gs Ms : ℝ) (hAs : 0 < As) (hGs : 0 < Gs) (hMs : 0 < Ms)
    (hne : (Ms / (1 - As * Gs) - Ms) ^ 2 / (2 * As) ≠ 0) (hne1 : 1 - As * Gs ≠ 0) :
    Ms * deriv (fun Ms ↦ (Ms / (1 - As * Gs) - Ms) ^ 2 / (2 * As)) Ms / ((Ms / (1 - As * Gs) - Ms) ^ 2 / (2 * As)) = 2 := by
  have hder : HasDerivAt (fun Ms ↦ (Ms / (1 - As * Gs) - Ms) ^ 2 / (2 * As)) _ Ms :=
    ((((hasDerivAt_id' _).div_const (1 - As * Gs)).fun_sub (hasDerivAt_id' _)).fun_pow 2).div_const (2 * As)
  rw [hder.deriv]
  grind

/-- At fixed As and Ms, the sensitivity of the self-consistent field F to the geometric factor Gs is 1/(1 − x). -/
theorem field_sensitivity_to_geometric_factor (As Gs Ms : ℝ) (hAs : 0 < As) (hGs : 0 < Gs) (hMs : 0 < Ms)
    (hne : Gs * Ms / (1 - As * Gs) ≠ 0) (hne1 : 1 - As * Gs ≠ 0) :
    Gs * deriv (fun Gs ↦ Gs * Ms / (1 - As * Gs)) Gs / (Gs * Ms / (1 - As * Gs)) = 1 / (1 - As * Gs) := by
  have hder : HasDerivAt (fun Gs ↦ Gs * Ms / (1 - As * Gs)) _ Gs :=
    ((hasDerivAt_id' _).mul_const Ms).fun_div (((hasDerivAt_id' _).const_mul As).const_sub 1) hne1
  rw [hder.deriv]
  field_simp
  ring

/-- At fixed As and Ms, the derivative of the self-consistent energy U with respect to the geometric factor Gs is −μ²/2. -/
theorem total_energy_derivative_in_geometric_factor (As Gs Ms : ℝ) (hAs : 0 < As) (hGs : 0 < Gs) (hMs : 0 < Ms) (hne : 2 * (1 - As * Gs) ≠ 0)
    (hne1 : 1 - As * Gs ≠ 0) :
    deriv (fun Gs ↦ (-Gs) * Ms ^ 2 / (2 * (1 - As * Gs))) Gs = (-(Ms / (1 - As * Gs)) ^ 2) / 2 := by
  have hder : HasDerivAt (fun Gs ↦ (-Gs) * Ms ^ 2 / (2 * (1 - As * Gs))) _ Gs :=
    ((hasDerivAt_id' _).fun_neg.mul_const (Ms ^ 2)).fun_div ((((hasDerivAt_id' _).const_mul As).const_sub 1).const_mul 2) hne
  rw [hder.deriv]
  field_simp
  ring

end PolarisationEnergyOfDipolarMoleculesAnd
